import Mathlib

/-!
# Overlap dependence of the two levels of two equal orbitals in the extended Hückel model

Two equal orbitals with constant energy α < 0 and overlap s interact in the extended Hückel model, with off-diagonal Hamiltonian element Kαs and constant K. The in-phase and out-of-phase levels are taken as given:

ε₊ = α(1 + Ks)/(1 + s), ε₋ = α(1 − Ks)/(1 − s).

In the theorems, s is the overlap, kk is the constant K, and al = −α is the magnitude of the orbital energy. All three are assumed positive. Thus al·(1 + kk·s)/(1 + s) is −ε₊ and al·(1 − kk·s)/(1 − s) is −ε₋, the binding energies of the two levels. All derivatives are taken with respect to s at fixed al and kk.
-/

open Real

namespace OverlapDependenceOfTheTwoLevels

/-- The derivative of the in-phase binding energy −ε₊ with respect to the overlap s equals (kk·al − (−ε₊))/(1 + s). Equivalently, dε₊/ds = (Kα − ε₊)/(1 + s). -/
theorem in_phase_binding_energy_slope_eq_level_shift_formula (s al kk : ℝ) (hs : 0 < s) (hal : 0 < al) (hkk : 0 < kk) :
    deriv (fun s ↦ al * (1 + kk * s) / (1 + s)) s = (kk * al - al * (1 + kk * s) / (1 + s)) / (1 + s) := by
  have hder : HasDerivAt (fun s ↦ al * (1 + kk * s) / (1 + s)) _ s :=
    ((((hasDerivAt_id' _).const_mul kk).const_add 1).const_mul al).fun_div ((hasDerivAt_id' _).const_add 1) (by positivity)
  rw [hder.deriv]
  field_simp

/-- The derivative of the in-phase binding energy −ε₊ with respect to the overlap s equals al·(kk − 1)/(1 + s)². -/
theorem in_phase_binding_energy_slope_closed_form (s al kk : ℝ) (hs : 0 < s) (hal : 0 < al) (hkk : 0 < kk) :
    deriv (fun s ↦ al * (1 + kk * s) / (1 + s)) s = al * (kk - 1) / (1 + s) ^ 2 := by
  have hder : HasDerivAt (fun s ↦ al * (1 + kk * s) / (1 + s)) _ s :=
    ((((hasDerivAt_id' _).const_mul kk).const_add 1).const_mul al).fun_div ((hasDerivAt_id' _).const_add 1) (by positivity)
  rw [hder.deriv]
  ring

/-- For s ≠ 1, the derivative of the out-of-phase binding energy −ε₋ with respect to the overlap s equals −al·(kk − 1)/(1 − s)². -/
theorem out_of_phase_binding_energy_slope_closed_form (s al kk : ℝ) (hs : 0 < s) (hal : 0 < al) (hkk : 0 < kk) (hne : 1 - s ≠ 0)
    (hne1 : (1 - s) ^ 2 ≠ 0) :
    deriv (fun s ↦ al * (1 - kk * s) / (1 - s)) s = (-al) * (kk - 1) / (1 - s) ^ 2 := by
  have hder : HasDerivAt (fun s ↦ al * (1 - kk * s) / (1 - s)) _ s :=
    ((((hasDerivAt_id' _).const_mul kk).const_sub 1).const_mul al).fun_div ((hasDerivAt_id' _).const_sub 1) hne
  rw [hder.deriv]
  ring

end OverlapDependenceOfTheTwoLevels
